import Mathlib

/-!
# Variance components for lots, wafers and sites

A film property is read at n sites on each of b wafers from each of a lots. Each reading is the process mean plus a lot effect, a wafer effect and a site effect. The effects have mean zero and variances vL (lot), vW (wafer) and vS (site, including the error of the reading), and any two different effects are uncorrelated. A lot mean is the average of the b·n readings from one lot, and its variance is vL + vW/b + vS/(b·n). The expected mean squares are vS + n·vW + b·n·vL between lots, vS + n·vW between wafers within lots, and vS between sites within wafers. These expressions are taken as given here.
-/

open Real

namespace VarianceComponentsForLotsWafersAnd

/-- The variance of a lot mean minus the value (vL + vW + vS)/(b·n) for uncorrelated readings of the same total variance is (b·n − 1)·vL/(b·n) + (n − 1)·vW/(b·n). The site variance cancels from this difference. -/
theorem lot_mean_variance_sub_uncorrelated_value (vL vW vS b n : ℝ) (hvL : 0 < vL) (hvW : 0 < vW) (hvS : 0 < vS) (hb : 0 < b) (hn : 0 < n) :
    vL + vW / b + vS / (b * n) - (vL + vW + vS) / (b * n) = (b * n - 1) * vL / (b * n) + (n - 1) * vW / (b * n) := by
  field_simp
  ring

/-- The expected mean squares for lots, wafers and sites, weighted by their degrees of freedom a − 1, a·(b − 1) and a·b·(n − 1), add up to (a·b·n − 1)·vS + n·(a·b − 1)·vW + b·n·(a − 1)·vL. -/
theorem weighted_sum_of_expected_mean_squares (vL vW vS a b n : ℝ) (hvL : 0 < vL) (hvW : 0 < vW) (hvS : 0 < vS) (ha : 0 < a)
    (hb : 0 < b) (hn : 0 < n) :
    (a - 1) * (vS + n * vW + b * n * vL) + a * (b - 1) * (vS + n * vW) + a * b * (n - 1) * vS = (a * b * n - 1) * vS + n * (a * b - 1) * vW + b * n * (a - 1) * vL := by
  ring

end VarianceComponentsForLotsWafersAnd
